import Mathlib

/-!
# Arrhenius kinetics on a flash-heated surface

A constant flux heats the surface of a thick substrate (half-space, constant thermal properties, no surface heat loss) from T₀ by ΔT to the peak T_p. A surface reaction there has an Arrhenius rate constant with constant prefactor and activation energy E.

Times are in units of the flash duration: s runs from the start of the flash, u from its end. During the flash the temperature is T = T₀ + ΔT√s.

aa is E/R, Dt is ΔT, dd is ΔT/T_p, and lm is EΔT/(RT_p²). x is (T_p − T)/ΔT. Ts is T_p in arrhenius_exponent_relative_to_peak, but T₀ in deriv_arrhenius_exponent_during_heating. gg is 1 − √(m/(1+m)), where the reactant exposure ends at u = m.
-/

open Real

namespace ArrheniusKineticsOnAFlashHeated

/-- For T = T_p(1 − δx) with δ = ΔT/T_p, the difference (E/R)(1/T − 1/T_p) equals λx/(1 − δx), where λ = EΔT/(RT_p²). -/
theorem arrhenius_exponent_relative_to_peak (x aa Ts dd : ℝ) (hx : 0 < x) (haa : 0 < aa) (hTs : 0 < Ts) (hdd : 0 < dd)
    (hne : Ts * (1 - dd * x) ≠ 0) (hne1 : 1 - dd * x ≠ 0) :
    aa * (1 / (Ts * (1 - dd * x)) - 1 / Ts) = aa * dd / Ts * x / (1 - dd * x) := by
  field_simp
  ring

/-- For the surface temperature T = T₀ + ΔT√s, the derivative of the Arrhenius exponent −E/(RT) with respect to the scaled time s is EΔT/(2R√s T²). -/
theorem deriv_arrhenius_exponent_during_heating (s aa Ts Dt : ℝ) (hs : 0 < s) (haa : 0 < aa) (hTs : 0 < Ts) (hDt : 0 < Dt) :
    deriv (fun s ↦ (-aa) / (Ts + Dt * √s)) s = aa * Dt / (2 * √s * (Ts + Dt * √s) ^ 2) := by
  have hder : HasDerivAt (fun s ↦ (-aa) / (Ts + Dt * √s)) _ s :=
    (hasDerivAt_const _ (-aa)).fun_div ((((hasDerivAt_id' _).sqrt (by positivity)).const_mul Dt).const_add Ts) (by positivity)
  rw [hder.deriv]
  field_simp
  ring

/-- With T/T_p = 1 − δ + δ√s and δ = ΔT/T_p, the function 2√s (T/T_p)²/λ has the derivative [(T/T_p)²/√s + 2δ T/T_p]/λ with respect to the scaled time s. -/
theorem deriv_heating_comparison_function (s lm dd : ℝ) (hs : 0 < s) (hlm : 0 < lm) (hdd : 0 < dd) :
    deriv (fun s ↦ 2 * √s * (1 - dd + dd * √s) ^ 2 / lm) s = ((1 - dd + dd * √s) ^ 2 / √s + 2 * dd * (1 - dd + dd * √s)) / lm := by
  have hder : HasDerivAt (fun s ↦ 2 * √s * (1 - dd + dd * √s) ^ 2 / lm) _ s :=
    ((((hasDerivAt_id' _).sqrt (by positivity)).const_mul 2).fun_mul (((((hasDerivAt_id' _).sqrt (by positivity)).const_mul dd).const_add (1 - dd)).fun_pow 2)).div_const lm
  rw [hder.deriv]
  field_simp
  ring

/-- The function S(u) = 2√u/(λg) + 2/(λg)² of the scaled time u after the flash satisfies the linear differential equation S′ = −1 + λg S/(2√u). -/
theorem cooling_comparison_function_satisfies_linear_ode (u lm gg : ℝ) (hu : 0 < u) (hlm : 0 < lm) (hgg : 0 < gg) :
    deriv (fun u ↦ 2 * √u / (lm * gg) + 2 / (lm * gg) ^ 2) u = (-1) + lm * gg / (2 * √u) * (2 * √u / (lm * gg) + 2 / (lm * gg) ^ 2) := by
  have hder : HasDerivAt (fun u ↦ 2 * √u / (lm * gg) + 2 / (lm * gg) ^ 2) _ u :=
    ((((hasDerivAt_id' _).sqrt (by positivity)).const_mul 2).div_const (lm * gg)).add_const (2 / (lm * gg) ^ 2)
  rw [hder.deriv]
  field_simp
  ring

end ArrheniusKineticsOnAFlashHeated
